import Mathlib

/-!
# Plasmon dispersion of a gated electron sheet and its gated and ungated limits

An electron sheet at z = 0 (charge −qq, effective mass ma, equilibrium areal density n) lies between a substrate of relative permittivity es and a barrier of relative permittivity eb and thickness d, topped by an ideal metal gate. The electrons form a frictionless, pressure-free fluid, amplitudes are small, and the field is electrostatic; e0 is the vacuum permittivity.

A displacement X·sin(kx), with amplitude X, wavenumber k and position x along the channel, produces the sheet charge qq·n·k·X·cos(kx). The capacitance per area is C = e0·k·(es + eb·coth(kd)), and the potential change in the barrier is (qq·n·k·X/C)·cos(kx)·sinh(k(d − z))/sinh(kd).

The squared angular frequencies are taken as given: w2 = qq²·n·k²/(ma·C) for the plasmon, wg2 = qq²·n·d·k²/(ma·e0·eb) for its gated limit (small kd), and wu2 = qq²·n·k/(ma·e0·(es + eb)) for its ungated limit (large kd).
-/

open Real

namespace PlasmonDispersionOfAGatedElectron

/-- The expression for the potential change in the barrier is zero at the gate, z = d. -/
theorem barrier_potential_vanishes_at_gate (x k d eb es X n qq e0 : ℝ) (hx : 0 < x) (hk : 0 < k) (hd : 0 < d) (heb : 0 < eb)
    (hes : 0 < es) (hX : 0 < X) (hn : 0 < n) (hqq : 0 < qq) (he0 : 0 < e0) :
    qq * n * k * X / (e0 * k * (es + eb / tanh (k * d))) * cos (k * x) * sinh (k * (d - d)) / sinh (k * d) = 0 := by
  norm_num

/-- The squared plasmon frequency divided by that of the linear gated wave equals 1/(ρκ + κ·coth κ), where κ = kd and ρ = es/eb. -/
theorem squared_frequency_ratio_to_gated_limit (k d eb es n qq ma e0 w2 wg2 : ℝ) (hk : 0 < k) (hd : 0 < d) (heb : 0 < eb) (hes : 0 < es)
    (hn : 0 < n) (hqq : 0 < qq) (hma : 0 < ma) (he0 : 0 < e0)
    (ew2 : w2 = qq ^ 2 * n * k / (ma * e0 * (es + eb / tanh (k * d))))
    (ewg2 : wg2 = qq ^ 2 * n * d * k ^ 2 / (ma * e0 * eb)) :
    w2 / wg2 = 1 / (es / eb * k * d + k * d / tanh (k * d)) := by
  subst ewg2 ew2
  field_simp

/-- The squared plasmon frequency divided by that of the ungated wave equals (1 + ρ)/(ρ + coth κ), where κ = kd and ρ = es/eb. -/
theorem squared_frequency_ratio_to_ungated_limit (k d eb es n qq ma e0 w2 wu2 : ℝ) (hk : 0 < k) (hd : 0 < d) (heb : 0 < eb) (hes : 0 < es)
    (hn : 0 < n) (hqq : 0 < qq) (hma : 0 < ma) (he0 : 0 < e0)
    (ew2 : w2 = qq ^ 2 * n * k / (ma * e0 * (es + eb / tanh (k * d))))
    (ewu2 : wu2 = qq ^ 2 * n * k / (ma * e0 * (es + eb))) :
    w2 / wu2 = (1 + es / eb) / (es / eb + 1 / tanh (k * d)) := by
  subst ewu2 ew2
  field_simp
  ring

end PlasmonDispersionOfAGatedElectron
